import Mathlib

/-!
# Two-pulse echo decay caused by flipping neighbour spins: algebraic steps

Two-level probe centres receive instantaneous π/2 and π pulses at times 0 and tau; the echo is read at T = 2·tau. Dilute, randomly placed spins 1/2 couple to them by the zz dipolar interaction. Their signs h = ±1 flip independently, as stationary Markov processes, at rate W in either direction. A spin with coupling k shifts the probe's angular frequency by k·h; dw is the half-width at half maximum, in angular frequency, of the static line these spins produce.

Let X be the integral of h from 0 to tau minus that from tau to T. One spin contributes the echo factor v = ⟨cos kX⟩. The echo amplitude is exp(−dw·M), where M = ⟨|X|⟩ = F(z)/W, z = 2·W·tau, and F ≈ z²/2 for small z. The Laplace variable conjugate to T is p. The Laplace transforms of v and M and this approximation are taken as given.
-/

open Real

namespace TwoPulseEchoDecayCausedBy

/-- For positive k, p and W, subtracting the Laplace transform of the single-spin factor v, 1/(p+W) + W(p+2W)/[(p+W)(p(p+2W)+k²)], from 1/p gives Wk²/[p(p+W)(p(p+2W)+k²)]. -/
theorem laplace_one_minus_single_spin_factor_eq (k p W : ℝ) (hk : 0 < k) (hp : 0 < p) (hW : 0 < W) :
    1 / p - (1 / (p + W) + W * (p + 2 * W) / ((p + W) * (p * (p + 2 * W) + k ^ 2))) = W * k ^ 2 / (p * (p + W) * (p * (p + 2 * W) + k ^ 2)) := by
  field_simp
  ring

/-- For positive p and W, the Laplace transform of the mean modulus M, W/[p(p+W)√(p(p+2W))], equals 1/p − 1/(p+W) divided by √((p+W)² − W²), this root being assumed nonzero. -/
theorem laplace_mean_modulus_factorization (p W : ℝ) (hp : 0 < p) (hW : 0 < W) (hne : √((p + W) ^ 2 - W ^ 2) ≠ 0) :
    W / (p * (p + W) * √(p * (p + 2 * W))) = (1 / p - 1 / (p + W)) / √((p + W) ^ 2 - W ^ 2) := by
  field_simp
  ring

/-- For positive W, tau and dw, the echo decay exponent (dw/W)·F(z), with F replaced by its slow-flip form z²/2 at z = 2·W·tau, equals 2·dw·W·tau². -/
theorem slow_flip_decay_exponent_eq (W tau dw : ℝ) (hW : 0 < W) (htau : 0 < tau) (hdw : 0 < dw) :
    dw / W * (2 * W * tau) ^ 2 / 2 = 2 * dw * W * tau ^ 2 := by
  field_simp

end TwoPulseEchoDecayCausedBy
